import Mathlib

/-!
# Void nucleation barrier at a bonded silicon interface

Hydrogen opens a penny-shaped void at the interface of two bonded silicon wafers, modelled as one infinite, isotropic, linearly elastic solid. The void is closed at zero excess pressure. W is the work of separation per unit area, p the gas pressure minus the outer pressure, and M = E/(1 − ν²), with Young modulus E and Poisson ratio ν. At constant p, a void of radius r has the potential πr²W − 8p²r³/(3M) relative to the bonded interface. Its critical radius is acs, and x is a void radius divided by acs.

With the supply closed, the gas is ideal, at constant temperature and with vacuum outside. Ng is the number of molecules times k_BT, and the energy release rate per unit void area is 3Ng/(4πr²). At void radius a, the elastic energy at volume Vv is 3M·Vv²/(32a³), and Veq is the equilibrium volume. The supply closes at radius b.
-/

open Real

namespace VoidNucleationBarrierAtABonded

/-- At the critical radius, the potential of the void is one third of the separation cost of its area. -/
theorem potential_at_critical_radius (p M W acs : ℝ) (hp : 0 < p) (hM : 0 < M) (hW : 0 < W)
    (eacs : acs = π * M * W / (4 * p ^ 2)) :
    π * acs ^ 2 * W - 8 * p ^ 2 * acs ^ 3 / (3 * M) = π * acs ^ 2 * W / 3 := by
  subst eacs
  field_simp
  ring

/-- The potential of the critical void minus that of a void with x times its radius equals the full barrier times (1 − x)²(1 + 2x). -/
theorem remaining_barrier_from_unbonded_disc (p M W x acs : ℝ) (hp : 0 < p) (hM : 0 < M) (hW : 0 < W) (hx : 0 < x)
    (eacs : acs = π * M * W / (4 * p ^ 2)) :
    π * acs ^ 2 * W - 8 * p ^ 2 * acs ^ 3 / (3 * M) - (π * (x * acs) ^ 2 * W - 8 * p ^ 2 * (x * acs) ^ 3 / (3 * M)) = π * acs ^ 2 * W / 3 * (1 - x) ^ 2 * (1 + 2 * x) := by
  subst eacs
  field_simp
  ring

/-- At the volume Veq, the derivative of the elastic energy with respect to void volume, at fixed radius, equals the ideal gas pressure. -/
theorem elastic_energy_derivative_eq_ideal_gas_pressure (a M Ng Veq : ℝ) (ha : 0 < a) (hM : 0 < M) (hNg : 0 < Ng)
    (eVeq : Veq = √(16 * a ^ 3 * Ng / (3 * M))) :
    deriv (fun Vv ↦ 3 * M * Vv ^ 2 / (32 * a ^ 3)) Veq = Ng / Veq := by
  subst eVeq
  have hder : HasDerivAt (fun Vv ↦ 3 * M * Vv ^ 2 / (32 * a ^ 3)) _ (√(16 * a ^ 3 * Ng / (3 * M))) :=
    (((hasDerivAt_id' _).fun_pow 2).const_mul (3 * M)).div_const (32 * a ^ 3)
  rw [hder.deriv]
  grind

/-- For the gas enclosed at radius b and pressure p, the square of the radius at which the energy release rate equals W is b³/acs. -/
theorem sq_final_radius_after_supply_closed (p M W b acs : ℝ) (hp : 0 < p) (hM : 0 < M) (hW : 0 < W) (hb : 0 < b)
    (eacs : acs = π * M * W / (4 * p ^ 2)) :
    3 * (16 * p ^ 2 * b ^ 3 / (3 * M)) / (4 * π * W) = b ^ 3 / acs := by
  subst eacs
  field_simp
  ring

end VoidNucleationBarrierAtABonded
